import Mathlib

/-!
# Outer fringe capacitance of a gate sidewall in the circular-arc model

A transistor gate's flat sidewall, at potential Vg, faces a grounded source plane across a charge-free, linear, isotropic spacer of permittivity ep. Both conductors are ideal, and the structure is uniform along the gate width. The origin is where the extended sidewall meets the source, at the angle w; x runs along the source and y is the height above it. The model assumes that no flux crosses the circular arcs about the origin through the sidewall's edges.

The potential is then φ = Vg·arctan(y/x)/w for x > 0. For an upright sidewall (w = π/2, located at x = 0) it can be written Vg·(1 − 2·arctan(x/y)/π). With oxide thickness a (the height of the sidewall's lower edge) and gate height b, the upright sidewall's fringe capacitance per unit width is C = (2·ep/π)·ln(1 + b/a). These expressions are taken as given.
-/

open Real

namespace OuterFringeCapacitanceOfAGate

/-- For x, y > 0, the potential φ = Vg·arctan(y/x)/w satisfies x·∂φ/∂x + y·∂φ/∂y = 0: the electric field has no radial component. -/
theorem potential_has_zero_radial_derivative (x y w Vg : ℝ) (hx : 0 < x) (hy : 0 < y) (hw : 0 < w) (hVg : 0 < Vg) :
    x * deriv (fun x ↦ Vg * arctan (y / x) / w) x + y * deriv (fun y ↦ Vg * arctan (y / x) / w) y = 0 := by
  have hder1 : HasDerivAt (fun x ↦ Vg * arctan (y / x) / w) _ x :=
    (((hasDerivAt_const _ y).fun_div (hasDerivAt_id' _) (by positivity)).arctan.const_mul Vg).div_const w
  have hder2 : HasDerivAt (fun y ↦ Vg * arctan (y / x) / w) _ y :=
    (((hasDerivAt_id' _).div_const x).arctan.const_mul Vg).div_const w
  rw [hder1.deriv, hder2.deriv]
  field_simp
  ring

/-- For x, y > 0, the squared gradient of the potential φ, which is the squared field strength, equals Vg²/(w²·r²), where r² = x² + y². -/
theorem field_magnitude_squared (x y w Vg : ℝ) (hx : 0 < x) (hy : 0 < y) (hw : 0 < w) (hVg : 0 < Vg) :
    (deriv (fun x ↦ Vg * arctan (y / x) / w) x) ^ 2 + (deriv (fun y ↦ Vg * arctan (y / x) / w) y) ^ 2 = Vg ^ 2 / (w ^ 2 * (x ^ 2 + y ^ 2)) := by
  have hder1 : HasDerivAt (fun x ↦ Vg * arctan (y / x) / w) _ x :=
    (((hasDerivAt_const _ y).fun_div (hasDerivAt_id' _) (by positivity)).arctan.const_mul Vg).div_const w
  have hder2 : HasDerivAt (fun y ↦ Vg * arctan (y / x) / w) _ y :=
    (((hasDerivAt_id' _).div_const x).arctan.const_mul Vg).div_const w
  rw [hder1.deriv, hder2.deriv]
  field_simp
  ring

/-- On the upright sidewall x = 0, at height y > 0, the normal field −∂φ/∂x equals 2·Vg/(π·y). -/
theorem normal_field_on_upright_sidewall (y Vg : ℝ) (hy : 0 < y) (hVg : 0 < Vg) :
    -deriv (fun x ↦ Vg * (1 - 2 * arctan (x / y) / π)) 0 = 2 * Vg / (π * y) := by
  have hder : HasDerivAt (fun x ↦ Vg * (1 - 2 * arctan (x / y) / π)) _ 0 :=
    (((((hasDerivAt_id' _).div_const y).arctan.const_mul 2).div_const π).const_sub 1).const_mul Vg
  rw [hder.deriv]
  ring

/-- At fixed gate height b, the derivative of the fringe capacitance C = (2·ep/π)·ln(1 + b/a) with respect to the oxide thickness a is −(2·ep/π)·(1/a − 1/(a + b)). -/
theorem fringe_capacitance_derivative_wrt_oxide_thickness (a b ep : ℝ) (ha : 0 < a) (hb : 0 < b) (hep : 0 < ep) :
    deriv (fun a ↦ 2 * ep * log (1 + b / a) / π) a = (-2) * ep * (1 / a - 1 / (a + b)) / π := by
  have hder : HasDerivAt (fun a ↦ 2 * ep * log (1 + b / a) / π) _ a :=
    (((((hasDerivAt_const _ b).fun_div (hasDerivAt_id' _) (by positivity)).const_add 1).log (by positivity)).const_mul (2 * ep)).div_const π
  rw [hder.deriv]
  field_simp
  ring

end OuterFringeCapacitanceOfAGate
